import Mathlib

/-!
# Shielding factor and saturation onset of a soft magnetic sleeve in a transverse field

An infinitely long soft magnetic sleeve, with inner radius a and outer radius rb, lies in a static uniform field B₀ perpendicular to its axis. Bore and exterior are nonmagnetic, and there are no free currents. The wall has constant relative permeability m until its induction reaches the saturation value Bₛ.

In the unsaturated wall, H = −∇ψ with ψ = −(Cs·r + Ds/r)·cos(ph). Here r is the distance from the axis, ph the angle from the applied field, and Cs and Ds are positive coefficients. The ratio ts = (rb − a)/(2·rb) is wall thickness over outer diameter, so a = rb·(1 − 2·ts).

Taken as given are the shielding factor (B₀ divided by the bore induction), S = 1 + (m − 1)²(1 − a²/rb²)/(4m), and the applied field at which saturation begins, B₀* = Bₛ·S/m.
-/

open Real

namespace ShieldingFactorAndSaturationOnsetOf

/-- The radial field in the wall, −∂ψ/∂r, equals (Cs − Ds/r²)·cos(ph) for positive r and ph. -/
theorem radial_wall_field_from_potential (r ph Cs Ds : ℝ) (hr : 0 < r) (hph : 0 < ph) (hCs : 0 < Cs) (hDs : 0 < Ds) :
    -deriv (fun r ↦ (-(Cs * r + Ds / r)) * cos ph) r = (Cs - Ds / r ^ 2) * cos ph := by
  have hder : HasDerivAt (fun r ↦ (-(Cs * r + Ds / r)) * cos ph) _ r :=
    (((hasDerivAt_id' _).const_mul Cs).fun_add ((hasDerivAt_const _ Ds).fun_div (hasDerivAt_id' _) (by positivity))).fun_neg.mul_const (cos ph)
  rw [hder.deriv]
  ring

/-- The azimuthal field in the wall, −(1/r)·∂ψ/∂ph, equals −(Cs + Ds/r²)·sin(ph) for positive r and ph. -/
theorem azimuthal_wall_field_from_potential (r ph Cs Ds : ℝ) (hr : 0 < r) (hph : 0 < ph) (hCs : 0 < Cs) (hDs : 0 < Ds) :
    (-deriv (fun ph ↦ (-(Cs * r + Ds / r)) * cos ph) ph) / r = (-(Cs + Ds / r ^ 2)) * sin ph := by
  have hder : HasDerivAt (fun ph ↦ (-(Cs * r + Ds / r)) * cos ph) _ ph :=
    (hasDerivAt_id' _).cos.const_mul (-(Cs * r + Ds / r))
  rw [hder.deriv]
  field_simp

/-- With the inner radius written as rb·(1 − 2·ts), the expression for the shielding factor S equals 1 + m·ts·(1 − 1/m)²·(1 − ts). -/
theorem shielding_factor_in_terms_of_thickness_ratio (m rb ts : ℝ) (hm : 0 < m) (hrb : 0 < rb) (hts : 0 < ts) :
    1 + (m - 1) ^ 2 * (1 - (rb * (1 - 2 * ts)) ^ 2 / rb ^ 2) / (4 * m) = 1 + m * ts * (1 - 1 / m) ^ 2 * (1 - ts) := by
  field_simp
  ring

/-- With the inner radius written as rb·(1 − 2·ts), the expression S/m, which is the onset field B₀* in units of Bₛ, equals 1/m + (1 − 1/m)²·ts·(1 − ts). -/
theorem onset_field_ratio_in_terms_of_thickness_ratio (m rb ts : ℝ) (hm : 0 < m) (hrb : 0 < rb) (hts : 0 < ts) :
    (1 + (m - 1) ^ 2 * (1 - (rb * (1 - 2 * ts)) ^ 2 / rb ^ 2) / (4 * m)) / m = 1 / m + (1 - 1 / m) ^ 2 * ts * (1 - ts) := by
  field_simp
  ring

end ShieldingFactorAndSaturationOnsetOf
